# Orthogonal projectors of equal rank in finite dimension: a leakage bound in one direction holds in the other

Take two lines in the plane, spanned by the unit vectors $u=(1,0)$ and $v=(4/5,3/5)$. The part of $v$ orthogonal to $u$ has norm $\sqrt{1-|\langle u,v\rangle|^2}=3/5$. The part of $u$ orthogonal to $v$ has the same norm, because both depend only on the modulus of the overlap. For subspaces of equal dimension in a finite-dimensional complex space, (g) extends this symmetry to bounds that hold for every vector of a subspace.

## Projectors and leakage

Vectors are complex coefficient lists over a finite index set `n`, in an orthonormal basis; a non-orthogonal basis must be orthogonalised first. Write $\langle u,v\rangle=\sum_i \overline{u_i}v_i$, in Lean `star u ⬝ᵥ v`.

```lean
import Mathlib

open Matrix

namespace SubspaceGapSymmetry

noncomputable section

variable {n : Type*} [Fintype n]
```

The Euclidean norm $\|v\|$ is `len v`.

```lean
/-- The Euclidean norm of a complex coefficient vector. -/
def len (v : n → ℂ) : ℝ := ‖WithLp.toLp 2 v‖
```

`IsProjector P` says $P^\dagger=P$ and $P^2=P$. An idempotent one-particle density matrix is of this kind; fractional occupations are excluded.

```lean
/-- An orthogonal projector: a Hermitian idempotent matrix. -/
structure IsProjector (P : Matrix n n ℂ) : Prop where
  herm : P.IsHermitian
  idem : P * P = P
```

The occupied space is the range of the matrix.

```lean
/-- The occupied space of a matrix: its range. -/
def occ (P : Matrix n n ℂ) : Submodule ℂ (n → ℂ) := LinearMap.range P.mulVecLin
```

`LeakBound P Q d` says $\|(1-P)y\|\le d\,\|y\|$ for every $y$ in range $Q$, with $d$ real.

```lean
/-- Every vector `y` occupied in `Q` has a component outside the range of the projector `P`
of norm at most `d` times the norm of `y`. -/
def LeakBound [DecidableEq n] (P Q : Matrix n n ℂ) (d : ℝ) : Prop :=
  ∀ y ∈ occ Q, len ((1 - P) *ᵥ y) ≤ d * len y
```

## (a) The norm in coefficients

Show that $\|v\|^2=\sum_i|v_i|^2$. This is the definition of the Euclidean norm, squared.

```lean
/-- The squared norm is the sum of the squared moduli of the coefficients. -/
theorem len_sq (v : n → ℂ) : len v ^ 2 = ∑ i, ‖v i‖ ^ 2 :=
  EuclideanSpace.norm_sq_eq (WithLp.toLp 2 v)
```

## (b) The overlap of a vector with itself

Show that $\langle v,v\rangle=\|v\|^2$. Each term is $\overline{v_i}v_i=|v_i|^2$; sum and use (a). Lean compares the sums term by term, with the real number $\|v\|^2$ cast to a complex one.

```lean
/-- The overlap of a vector with itself is its squared norm. -/
theorem overlap_self (v : n → ℂ) : star v ⬝ᵥ v = ((len v ^ 2 : ℝ) : ℂ) := by
  rw [len_sq, Complex.ofReal_sum]
  refine Finset.sum_congr rfl fun i _ => ?_
  have h := Complex.mul_conj (v i)
  rw [Complex.normSq_eq_norm_sq] at h
  rw [← h]
  exact mul_comm _ _
```

## (c) Moving a projector across an overlap

Show that $\langle Pu,v\rangle=\langle u,Pv\rangle$. The left side is $\langle u,P^\dagger v\rangle$, and $P^\dagger=P$.

```lean
/-- A projector can be moved from one side of an overlap to the other. -/
theorem IsProjector.overlap_move {P : Matrix n n ℂ} (hP : IsProjector P) (u v : n → ℂ) :
    star (P *ᵥ u) ⬝ᵥ v = star u ⬝ᵥ (P *ᵥ v) := by
  rw [Matrix.star_mulVec, hP.herm.eq, ← Matrix.dotProduct_mulVec]
```

## (d) The expectation value of a projector

Show that $\langle v,Pv\rangle=\|Pv\|^2$ for every $v$. When $\|v\|=1$, this number is the expectation value of $P$ in the state $v$. By (b), (c) and idempotence, $\|Pv\|^2=\langle Pv,Pv\rangle=\langle v,P^2v\rangle=\langle v,Pv\rangle$.

```lean
/-- The expectation value of a projector is the squared norm of the projected vector. -/
theorem IsProjector.expectation {P : Matrix n n ℂ} (hP : IsProjector P) (v : n → ℂ) :
    star v ⬝ᵥ (P *ᵥ v) = ((len (P *ᵥ v) ^ 2 : ℝ) : ℂ) := by
  rw [← overlap_self, hP.overlap_move, Matrix.mulVec_mulVec, hP.idem]
```

## (e) Pythagoras

Show that $\|Pv\|^2+\|(1-P)v\|^2=\|v\|^2$. The matrix $1-P$ is Hermitian, and $(1-P)^2=1-2P+P^2=1-P$. Applying (d) to both projectors, the left side is $\langle v,Pv\rangle+\langle v,(1-P)v\rangle=\langle v,v\rangle$.

```lean
/-- Pythagoras: the squared norms of the parts inside and outside the range of a projector
add up to the squared norm of the vector. -/
theorem IsProjector.pythagoras [DecidableEq n] {P : Matrix n n ℂ} (hP : IsProjector P)
    (v : n → ℂ) : len (P *ᵥ v) ^ 2 + len ((1 - P) *ᵥ v) ^ 2 = len v ^ 2 := by
  -- the complement of a projector is a projector
  have hc : IsProjector (1 - P) :=
    ⟨Matrix.isHermitian_one.sub hP.herm, by simp [mul_sub, sub_mul, hP.idem]⟩
  apply Complex.ofReal_injective
  rw [Complex.ofReal_add, ← hP.expectation, ← hc.expectation, ← overlap_self,
    ← dotProduct_add, ← Matrix.add_mulVec, add_sub_cancel, Matrix.one_mulVec]
```

## (f) Reaching range $P$ from range $Q$

Let $P$ and $Q$ have equal rank, and let the leak bound hold with $d<1$. Show that every $x$ in range $P$ equals $Py$ for some $y$ in range $Q$.

If $y$ in range $Q$ has $Py=0$, then $\|y\|=\|(1-P)y\|\le d\|y\|$, so $y=0$. Hence $P$ is injective on range $Q$. The image has dimension $\operatorname{rank}Q=\operatorname{rank}P$ and lies in range $P$, so it is all of range $P$.

The proof turns on `Submodule.eq_of_le_of_finrank_eq`: a subspace contained in a finite-dimensional one of the same dimension equals it. Here `f` is $P$ restricted to range $Q$, and `LinearMap.finrank_range_of_inj` supplies the dimension of its image. Since Mathlib defines `Matrix.rank` as the dimension of the range, the rank hypothesis closes the goal directly.

```lean
/-- For matrices of equal rank and a leak bound below one, every vector occupied in `P` is the
image under `P` of a vector occupied in `Q`. -/
theorem exists_preimage [DecidableEq n] {P Q : Matrix n n ℂ} (hr : P.rank = Q.rank)
    {d : ℝ} (hd : d < 1) (h : LeakBound P Q d) {x : n → ℂ} (hx : x ∈ occ P) :
    ∃ y ∈ occ Q, P *ᵥ y = x := by
  obtain ⟨f, hf⟩ : ∃ f : occ Q →ₗ[ℂ] (n → ℂ), ∀ y, f y = P *ᵥ y.1 :=
    ⟨P.mulVecLin.comp (occ Q).subtype, fun _ => rfl⟩
  -- a vector of range Q annihilated by P would leak completely
  have hinj : Function.Injective f := by
    rw [injective_iff_map_eq_zero]
    intro y hy
    rw [hf] at hy
    have h1 := h y.1 y.2
    rw [Matrix.sub_mulVec, Matrix.one_mulVec, hy, sub_zero] at h1
    have h0 : 0 ≤ len y.1 := norm_nonneg _
    have h2 : len y.1 = 0 := by nlinarith
    exact Subtype.ext (congrArg WithLp.ofLp (norm_eq_zero.mp h2))
  have hle : LinearMap.range f ≤ occ P := by
    rintro _ ⟨y, rfl⟩
    exact ⟨y.1, (hf y).symm⟩
  -- equal dimensions turn injectivity into surjectivity
  have heq : LinearMap.range f = occ P := by
    apply Submodule.eq_of_le_of_finrank_eq hle
    rw [LinearMap.finrank_range_of_inj hinj]
    exact hr.symm
  rw [← heq] at hx
  obtain ⟨y, hy⟩ := hx
  exact ⟨y.1, y.2, (hf y).symm.trans hy⟩
```

The injectivity step also gives a neighbouring result by hand: without any assumption on the ranks, a leak bound with $d<1$ forces $\operatorname{rank}Q\le\operatorname{rank}P$.

## (g) Symmetry of the bound

For projectors of equal rank and any real $d$, show that `LeakBound P Q d` implies `LeakBound Q P d`.

Let $x$ be in range $P$. If $d\ge1$, (e) gives $\|(1-Q)x\|\le\|x\|\le d\|x\|$.

If $d<1$, take $y$ from (f), with $Qy=y$ and $Py=x$. By (d), (c) and Cauchy–Schwarz,
$$\|x\|^2=\langle y,Py\rangle=\langle Qy,x\rangle=\langle y,Qx\rangle\le\|y\|\,\|Qx\|.$$
This is `key`. If $d<0$, the leak bound forces $y=0$, so $x=0$ and the claim is trivial; it is also trivial for $x=0$ when $d\ge0$.

Otherwise, (e) for $P$ gives $\|y\|^2\le\|x\|^2+d^2\|y\|^2$, that is, $(1-d^2)\|y\|^2\le\|x\|^2$ (`h2`). Squaring `key` and multiplying by $1-d^2\ge0$,
$$(1-d^2)\|x\|^4\le(1-d^2)\|y\|^2\|Qx\|^2\le\|x\|^2\|Qx\|^2.$$
Dividing by $\|x\|^2$ gives `h6`, and (e) for $Q$ yields
$$\|(1-Q)x\|^2=\|x\|^2-\|Qx\|^2\le d^2\|x\|^2.$$
Take square roots.

```lean
/-- For projectors of equal rank, a bound on the leakage of range `Q` out of range `P` also bounds
the leakage of range `P` out of range `Q`. -/
theorem leakBound_symm [DecidableEq n] {P Q : Matrix n n ℂ} (hP : IsProjector P)
    (hQ : IsProjector Q) (hr : P.rank = Q.rank) {d : ℝ} (h : LeakBound P Q d) :
    LeakBound Q P d := by
  intro x hx
  have hQx := hQ.pythagoras x
  have ha : 0 ≤ len x := norm_nonneg _
  have hr0 : 0 ≤ len ((1 - Q) *ᵥ x) := norm_nonneg _
  rcases le_or_gt 1 d with hd | hd
  · have h1 : len ((1 - Q) *ᵥ x) ≤ len x :=
      (sq_le_sq₀ hr0 ha).mp (by nlinarith [sq_nonneg (len (Q *ᵥ x))])
    nlinarith
  obtain ⟨y, hy, hyx⟩ := exists_preimage hr hd h hx
  have hb : 0 ≤ len y := norm_nonneg _
  have hp : 0 ≤ len ((1 - P) *ᵥ y) := norm_nonneg _
  have hleak := h y hy
  have hPy := hP.pythagoras y
  rw [hyx] at hPy
  have hfix : Q *ᵥ y = y := by
    obtain ⟨z, hz⟩ := hy
    rw [← hz]
    change Q *ᵥ (Q *ᵥ z) = Q *ᵥ z
    rw [Matrix.mulVec_mulVec, hQ.idem]
  -- Cauchy-Schwarz for the overlap of y with Q x
  have key : len x ^ 2 ≤ len y * len (Q *ᵥ x) := by
    have hcs := norm_inner_le_norm (𝕜 := ℂ) (WithLp.toLp 2 y) (WithLp.toLp 2 (Q *ᵥ x))
    have he : star y ⬝ᵥ (Q *ᵥ x) = ((len x ^ 2 : ℝ) : ℂ) := by
      rw [← hQ.overlap_move, hfix, ← hyx, hP.expectation]
    rw [EuclideanSpace.inner_toLp_toLp, dotProduct_comm, he, Complex.norm_real,
      Real.norm_of_nonneg (sq_nonneg _)] at hcs
    exact hcs
  rcases lt_or_ge d 0 with hneg | hpos
  · -- a negative bound leaves only the zero vector
    have hb0 : len y = 0 := by
      by_contra hne
      have := mul_neg_of_neg_of_pos hneg (lt_of_le_of_ne hb (Ne.symm hne))
      linarith
    rw [hb0, zero_mul] at key
    have ha0 : len x = 0 := by nlinarith
    rw [ha0] at hQx ⊢
    nlinarith [sq_nonneg (len (Q *ᵥ x))]
  · apply (sq_le_sq₀ hr0 (mul_nonneg hpos ha)).mp
    rcases ha.eq_or_lt with h0 | h0
    · rw [← h0] at hQx ⊢
      nlinarith [sq_nonneg (len (Q *ᵥ x))]
    have h1 : len ((1 - P) *ᵥ y) ^ 2 ≤ (d * len y) ^ 2 := pow_le_pow_left₀ hp hleak 2
    have h2 : (1 - d ^ 2) * len y ^ 2 ≤ len x ^ 2 := by nlinarith
    have h3 : (len x ^ 2) ^ 2 ≤ (len y * len (Q *ᵥ x)) ^ 2 :=
      pow_le_pow_left₀ (sq_nonneg _) key 2
    have hd2 : 0 ≤ 1 - d ^ 2 := by nlinarith
    have h4 := mul_le_mul_of_nonneg_left h3 hd2
    have h5 := mul_le_mul_of_nonneg_right h2 (sq_nonneg (len (Q *ᵥ x)))
    -- divide by the squared norm of x
    have h6 : (1 - d ^ 2) * len x ^ 2 ≤ len (Q *ᵥ x) ^ 2 := by
      apply le_of_mul_le_mul_left _ (pow_pos h0 2)
      linarith
    linarith [mul_pow d (len x) 2]
```

For two Slater determinants with equally many electrons in the same finite orthonormal basis of spin orbitals, a leakage bound on their occupied spaces therefore needs checking in one direction only.

## (h) The two lines again

Show that the opening example meets all the hypotheses with $d=3/5$. The projectors are $uu^\dagger$ and $vv^\dagger$, both Hermitian, idempotent and of rank one.

```lean
/-- The projector onto the first axis of the plane. -/
def lineP : Matrix (Fin 2) (Fin 2) ℂ := !![1, 0; 0, 0]

/-- The projector onto the line spanned by `(4, 3)`. -/
def lineQ : Matrix (Fin 2) (Fin 2) ℂ := !![16/25, 12/25; 12/25, 9/25]
```

With components numbered from 0, a vector on the second line has $y_0=\tfrac43y_1$, so $\|y\|^2=\tfrac{25}{9}|y_1|^2$. Its leakage out of the first line is $|y_1|=\tfrac35\|y\|$, and the bound is attained. Lean proves the ranks equal by factoring each matrix through the other.

```lean
/-- The two lines have projectors of equal rank and satisfy the leak bound `3/5`. -/
theorem leakBound_symm_witness : IsProjector lineP ∧ IsProjector lineQ ∧
    lineP.rank = lineQ.rank ∧ LeakBound lineP lineQ (3/5) := by
  refine ⟨⟨Matrix.IsHermitian.ext fun i j => ?_, ?_⟩,
    ⟨Matrix.IsHermitian.ext fun i j => ?_, ?_⟩, le_antisymm ?_ ?_, ?_⟩
  · fin_cases i <;> fin_cases j <;> simp [lineP]
  · ext i j
    fin_cases i <;> fin_cases j <;> simp [lineP, Matrix.mul_apply, Fin.sum_univ_two]
  · fin_cases i <;> fin_cases j <;> simp [lineQ]
  · ext i j
    fin_cases i <;> fin_cases j <;>
      norm_num [lineQ, Matrix.mul_apply, Fin.sum_univ_two]
  · -- each projector factors through the other
    have e : lineP = lineP * (lineQ * !![25/16, 0; 0, 0]) := by
      ext i j
      fin_cases i <;> fin_cases j <;>
        norm_num [lineP, lineQ, Matrix.mul_apply, Fin.sum_univ_two]
    calc lineP.rank = (lineP * (lineQ * !![25/16, 0; 0, 0])).rank := congrArg _ e
      _ ≤ _ := (Matrix.rank_mul_le_right _ _).trans (Matrix.rank_mul_le_left _ _)
  · have e : lineQ = lineQ * (lineP * !![1, 3/4; 3/4, 9/16]) := by
      ext i j
      fin_cases i <;> fin_cases j <;>
        norm_num [lineP, lineQ, Matrix.mul_apply, Fin.sum_univ_two]
    calc lineQ.rank = (lineQ * (lineP * !![1, 3/4; 3/4, 9/16])).rank := congrArg _ e
      _ ≤ _ := (Matrix.rank_mul_le_right _ _).trans (Matrix.rank_mul_le_left _ _)
  · rintro y ⟨z, hz⟩
    have h0 : y 0 = (4/3) * y 1 := by
      rw [← hz]
      simp only [lineQ, Matrix.mulVecLin_apply, Matrix.mulVec, dotProduct, Fin.sum_univ_two,
        Matrix.of_apply, Matrix.cons_val_zero, Matrix.cons_val_one]
      ring
    have e0 : ((1 - lineP) *ᵥ y) 0 = 0 := by
      rw [Matrix.sub_mulVec, Matrix.one_mulVec]
      simp [lineP, dotProduct, Fin.sum_univ_two]
    have e1 : ((1 - lineP) *ᵥ y) 1 = y 1 := by
      rw [Matrix.sub_mulVec, Matrix.one_mulVec]
      simp [lineP, dotProduct, Fin.sum_univ_two]
    have hn : ‖(4/3 : ℂ)‖ = 4/3 := by norm_num
    have hy : 0 ≤ len y := norm_nonneg _
    apply (sq_le_sq₀ (norm_nonneg _) (by positivity)).mp
    change len ((1 - lineP) *ᵥ y) ^ 2 ≤ _
    rw [mul_pow, len_sq, len_sq, Fin.sum_univ_two, Fin.sum_univ_two, e0, e1, h0,
      norm_mul, hn, norm_zero]
    apply le_of_eq
    ring
```

## (i) A line inside the plane

Show that symmetry can fail for unequal ranks. The first axis lies in the plane, so it leaks out with $d=0$. Conversely, $(0,1)$ lies in the plane and is orthogonal to the axis. It leaks completely, so a bound would require $1\le d$, and no $d<1$ works.

```lean
/-- The identity and `lineP` are projectors; the first axis does not leak out of the full plane, but
the plane satisfies no leak bound below one with respect to the axis. -/
theorem equal_rank_needed : IsProjector (1 : Matrix (Fin 2) (Fin 2) ℂ) ∧
    IsProjector lineP ∧ LeakBound 1 lineP 0 ∧ ∀ d < 1, ¬ LeakBound lineP 1 d := by
  refine ⟨⟨Matrix.isHermitian_one, one_mul 1⟩, leakBound_symm_witness.1, ?_, ?_⟩
  · intro y _
    simp [len]
  · intro d hd h
    -- the second axis is orthogonal to the first
    have h1 := h ![0, 1] ⟨![0, 1], by simp⟩
    have e : (1 - lineP) *ᵥ ![0, 1] = ![0, 1] := by
      rw [Matrix.sub_mulVec, Matrix.one_mulVec]
      ext i
      fin_cases i <;> simp [lineP]
    rw [e] at h1
    have h2 : len (![0, 1] : Fin 2 → ℂ) ^ 2 = 1 := by
      rw [len_sq, Fin.sum_univ_two]
      simp
    have h3 : 0 ≤ len (![0, 1] : Fin 2 → ℂ) := norm_nonneg _
    have h4 : len (![0, 1] : Fin 2 → ℂ) = 1 := by nlinarith
    rw [h4] at h1
    linarith

end

end SubspaceGapSymmetry
```

```lean
#print axioms SubspaceGapSymmetry.leakBound_symm
-- 'SubspaceGapSymmetry.leakBound_symm' depends on axioms: [propext, Classical.choice, Quot.sound]
#print axioms SubspaceGapSymmetry.equal_rank_needed
-- 'SubspaceGapSymmetry.equal_rank_needed' depends on axioms: [propext, Classical.choice, Quot.sound]
```
